import Mathlib

/-!
# Carrier density and slope difference in a laser-heated silicon wafer

A laser heats a silicon wafer at temperature T. Donors of density N_D are fully ionised, and the intrinsic density is n_i = N₀(T/T₀)^(3/2)·exp(−E_g/2k_BT), with constant N₀, reference temperature T₀ and band gap E_g. Electrons and holes have total density N = √(N_D² + 4n_i²). In the first theorem, y = T/T₀, p = N_D/N₀ and q = E_g/(2k_BT₀), so the square root is N/N₀.

The wafer is black in bands holding a fraction f of the blackbody power, with f assumed independent of T. Elsewhere, including the laser line, its absorptance is A(T), independent of f. Its emissivity is e = f + (1 − f)A. With s_A = d ln A/d ln T, these premises give S = s_A − d ln e/d ln T = f·s_A/e, which is taken as given here. In the second theorem, ff = f, rho = A and p = s_A.
-/

open Real

namespace CarrierDensityAndSlopeDifferenceIn

/-- For positive y, p and q, the logarithmic temperature slope of the total carrier density is d ln N/d ln T = (4n_i²/N²)·(3/2 + E_g/(2k_BT)), written here in the scaled variables. -/
theorem log_slope_of_carrier_density (y p q : ℝ) (hy : 0 < y) (hp : 0 < p) (hq : 0 < q) :
    y * deriv (fun y ↦ log (√(p ^ 2 + 4 * y ^ 3 * exp ((-2) * q / y)))) y = 4 * y ^ 3 * exp ((-2) * q / y) / (p ^ 2 + 4 * y ^ 3 * exp ((-2) * q / y)) * (3 / 2 + q / y) := by
  have hder : HasDerivAt (fun y ↦ log (√(p ^ 2 + 4 * y ^ 3 * exp ((-2) * q / y)))) _ y :=
    ((((((hasDerivAt_id' _).fun_pow 3).const_mul 4).fun_mul ((hasDerivAt_const _ ((-2) * q)).fun_div (hasDerivAt_id' _) (by positivity)).exp).const_add (p ^ 2)).sqrt (by positivity)).log (by positivity)
  rw [hder.deriv]
  field_simp
  rw [Real.sq_sqrt (by positivity)]
  ring

/-- For positive f, A and s_A and nonzero emissivity e = f + (1 − f)A, the derivative of f·s_A/e with respect to the black fraction f, at fixed A and s_A, is A·s_A/e². -/
theorem derivative_of_slope_difference_in_black_fraction (p rho ff : ℝ) (hp : 0 < p) (hrho : 0 < rho) (hff : 0 < ff)
    (hne : ff + (1 - ff) * rho ≠ 0) (hne1 : (ff + (1 - ff) * rho) ^ 2 ≠ 0) :
    deriv (fun ff ↦ ff * p / (ff + (1 - ff) * rho)) ff = rho * p / (ff + (1 - ff) * rho) ^ 2 := by
  have hder : HasDerivAt (fun ff ↦ ff * p / (ff + (1 - ff) * rho)) _ ff :=
    ((hasDerivAt_id' _).mul_const p).fun_div ((hasDerivAt_id' _).fun_add (((hasDerivAt_id' _).const_sub 1).mul_const rho)) hne
  rw [hder.deriv]
  ring

end CarrierDensityAndSlopeDifferenceIn
